import Mathlib

/-!
# Band bending averaged over a depletion layer: the error of continuing the parabola

A photoelectron line from a uniformly doped n-type semiconductor averages the band bending over depth z with weight exp(−z/l)/l, where l is the effective escape depth. In the depletion approximation the bending is Vₛ(1 − z/W)² up to the depletion width W and zero beyond; Vₛ is the surface bending. The theorems use u = l/W and x = W/l, both positive, and express mean bendings in units of Vₛ.

The correct mean is 1 − 2/x + 2(1 − exp(−x))/x². Wrongly continuing the parabola past W gives the mean 1 − 2u + 2u², which exceeds the correct one by 2·exp(−x)/x². These expressions come from integration and are taken as given; the theorems are algebraic identities for them.
-/

open Real

namespace BandBendingAveragedOverADepletion

/-- In units of Vₛ, the wrong mean 1 − 2u + 2u² minus the surface bending 1 equals 2u(u − 1). -/
theorem wrong_mean_minus_surface_bending (u : ℝ) (hu : 0 < u) :
    1 - 2 * u + 2 * u ^ 2 - 1 = 2 * u * (u - 1) := by
  ring

/-- In units of Vₛ, the wrong mean 1 − 2u + 2u² equals 1/2 + 2(u − 1/2)². -/
theorem wrong_mean_completed_square (u : ℝ) (hu : 0 < u) :
    1 - 2 * u + 2 * u ^ 2 = 1 / 2 + 2 * (u - 1 / 2) ^ 2 := by
  ring

/-- The excess 2·exp(−x)/x² of the wrong mean, divided by the correct mean, equals 2/(exp(x)·(x² − 2x + 2) − 2), provided that the correct mean and this last denominator are nonzero. -/
theorem relative_error_of_wrong_mean (x : ℝ) (hx : 0 < x) (hne : 1 - 2 / x + 2 * (1 - exp (-x)) / x ^ 2 ≠ 0)
    (hne1 : exp x * (x ^ 2 - 2 * x + 2) - 2 ≠ 0) :
    2 * exp (-x) / x ^ 2 / (1 - 2 / x + 2 * (1 - exp (-x)) / x ^ 2) = 2 / (exp x * (x ^ 2 - 2 * x + 2) - 2) := by
  simp only [Real.exp_add, Real.exp_sub, Real.exp_neg]
  field_simp
  ring

end BandBendingAveragedOverADepletion
